import Mathlib

/-!
# Trap-induced current steps and current flow in a transistor channel

A transistor channel is a sheet with local conductance, at a small fixed drain–source voltage. A filled trap multiplies the conductance of one patch by 1 − y2, and y1 is the patch's share of the dissipated power before capture. Thomson's principle then gives 1/(1 + y1·y2/(1 − y2)) as a lower bound on the ratio of new to old current. In mean_square_power_share_three_cells, y1 and y2 are instead the power shares of two of three equal-area cells, and the third has the rest.

In the last theorem the surface potential of a square channel of side L is a constant − U cos X + U cos Y, with X = 2πx/L along the channel, Y = 2πy/L across it, and b = U/(kT/q). The conductance relative to the centre is exp(−b cos X + b cos Y), and the gradient of the electrochemical potential along x is proportional to exp(b cos X).
-/

open Real

namespace TrapInducedCurrentStepsAndCurrent

/-- Subtracting the lower bound on the current ratio from one gives y1·y2/(1 − y2 + y1·y2), the upper bound on the relative current drop. -/
theorem upper_bound_on_relative_current_drop (y1 y2 : ℝ) (hy1 : 0 < y1) (hy2 : 0 < y2) (hne : 1 + y1 * y2 / (1 - y2) ≠ 0)
    (hne1 : 1 - y2 ≠ 0) (hne2 : 1 - y2 + y1 * y2 ≠ 0) :
    1 - 1 / (1 + y1 * y2 / (1 - y2)) = y1 * y2 / (1 - y2 + y1 * y2) := by
  field_simp
  ring

/-- For three cells whose power shares add to one, the mean square share is 1/9 plus the mean square deviation of the shares from 1/3. -/
theorem mean_square_power_share_three_cells (y1 y2 : ℝ) (hy1 : 0 < y1) (hy2 : 0 < y2) :
    (y1 ^ 2 + y2 ^ 2 + (1 - y1 - y2) ^ 2) / 3 = 1 / 9 + ((y1 - 1 / 3) ^ 2 + (y2 - 1 / 3) ^ 2 + (2 / 3 - y1 - y2) ^ 2) / 3 := by
  ring

/-- The product of the relative conductance and the gradient factor exp(b cos X), which is proportional to the current density, has zero derivative with respect to X. -/
theorem current_density_constant_along_channel (X Y b : ℝ) (hX : 0 < X) (hY : 0 < Y) (hb : 0 < b) :
    deriv (fun X ↦ exp ((-b) * cos X + b * cos Y) * exp (b * cos X)) X = 0 := by
  have hder : HasDerivAt (fun X ↦ exp ((-b) * cos X + b * cos Y) * exp (b * cos X)) _ X :=
    (((hasDerivAt_id' _).cos.const_mul (-b)).add_const (b * cos Y)).exp.fun_mul ((hasDerivAt_id' _).cos.const_mul b).exp
  rw [hder.deriv]
  ring

end TrapInducedCurrentStepsAndCurrent
